import Mathlib

/-!
# Yukawa gamma of Slater clouds and the π gap of a model ethylene in long-range-corrected DFTB

In long-range-corrected density-functional tight binding (atomic units, closed shell, Mulliken approximation), 1/r splits into the Yukawa kernel exp(−wr)/r and a long-range remainder treated as Fock exchange. Each atom carries a normalised Slater cloud ∝ exp(−τr). The Yukawa interaction γY of two clouds at distance Rs is assembled from Y1, Y2, Y3, …, the inverse Fourier transforms of 4π/(k²+λ²)ʲ for j = 1, 2, 3, …. In their recursion t is λ, the differentiation variable; elsewhere t is τ. Further, ws is w, u = w/τ, eta = τ²/(τ²−w²), and gYon is γY on one atom.

In a model ethylene with doubly occupied bonding π orbital, s is the overlap of the two carbon p orbitals, e0 and e1 their diagonal and off-diagonal reference Hamiltonian elements, ga and gx the long-range cloud interactions on one carbon and between both, and Ks minus the off-diagonal π exchange-matrix element.
-/

open Real

namespace YukawaGammaOfSlaterCloudsAnd

/-- The numerator of the one-atom value γY/τ over the denominator 16(1 − u²)⁴, namely 16(1 − u) − 8(1 − u²) − 2(1 − u²)² − (1 − u²)³, expands to 5 − 16u + 15u² − 5u⁴ + u⁶. -/
theorem onsite_yukawa_numerator_expanded (u : ℝ) (hu : 0 < u) :
    16 * (1 - u) - 8 * (1 - u ^ 2) - 2 * (1 - u ^ 2) ^ 2 - (1 - u ^ 2) ^ 3 = 5 - 16 * u + 15 * u ^ 2 - 5 * u ^ 4 + u ^ 6 := by
  ring

/-- The numerator 5 − 16u + 15u² − 5u⁴ + u⁶ of the one-atom Yukawa interaction factorises as (1 − u)⁴(5 + 4u + u²). -/
theorem onsite_yukawa_numerator_factorised (u : ℝ) (hu : 0 < u) :
    5 - 16 * u + 15 * u ^ 2 - 5 * u ^ 4 + u ^ 6 = (1 - u) ^ 4 * (5 + 4 * u + u ^ 2) := by
  ring

/-- For positive τ ≠ w, with η = τ²/(τ² − w²) and u = w/τ, the expression η⁴(τ − w) − τ(η³/2 + η²/8 + η/16) for the Yukawa interaction on one atom equals τ(5 + 4u + u²)/[16(1 + u)⁴]. -/
theorem onsite_yukawa_gamma_closed_form (t ws eta gYon : ℝ) (ht : 0 < t) (hws : 0 < ws) (hne : t ^ 2 - ws ^ 2 ≠ 0)
    (eeta : eta = t ^ 2 / (t ^ 2 - ws ^ 2))
    (egYon : gYon = t * (5 + 4 * ws / t + (ws / t) ^ 2) / (16 * (1 + ws / t) ^ 4)) :
    eta ^ 4 * (t - ws) - t * (eta ^ 3 / 2 + eta ^ 2 / 8 + eta / 16) = gYon := by
  subst egYon eeta
  field_simp
  ring

/-- For positive ga, gx and overlap s ≠ 1, the π exchange quantity Ks = [2gx − s²(ga + gx)]/[4(1 + s)] can be written with the sum and difference of the two long-range interactions as ½(1 − s)[(ga + gx)/2 − (ga − gx)/(2(1 − s²))]. -/
theorem pi_exchange_element_in_sum_and_difference_form (ga gx s Ks : ℝ) (hga : 0 < ga) (hgx : 0 < gx) (hs : 0 < s) (hne : 2 * (1 - s ^ 2) ≠ 0)
    (eKs : Ks = (2 * gx - s ^ 2 * (ga + gx)) / (4 * (1 + s))) :
    Ks = (1 - s) / 2 * ((ga + gx) / 2 - (ga - gx) / (2 * (1 - s ^ 2))) := by
  subst eKs
  grind

/-- For positive overlap s ≠ 1, the antibonding π level (e0 − e1)/(1 − s) of the reference Hamiltonian minus its bonding level (e0 + e1)/(1 + s) equals 2(s·e0 − e1)/(1 − s²). -/
theorem pi_gap_of_reference_hamiltonian (e0 e1 s : ℝ) (hs : 0 < s) (hne : 1 - s ≠ 0) (hne1 : 1 - s ^ 2 ≠ 0) :
    (e0 - e1) / (1 - s) - (e0 + e1) / (1 + s) = 2 * (s * e0 - e1) / (1 - s ^ 2) := by
  field_simp
  ring

end YukawaGammaOfSlaterCloudsAnd
